import Mathlib

/-!
# Reverse charge that cancels overplating in copper pulse plating

Copper is plated by alternating forward (depositing) and reverse (dissolving) pulses. All current deposits or dissolves copper, which never runs out. At a point, pF and pR are the forward and reverse ratios of local to mean current density, assumed independent of time and pulse durations; means are over exposed copper. rho is mean reverse charge over mean forward charge. By Faraday's law, the thickness ratio (local over mean net thickness) is (pF−pR·rho)/(1−rho); es is this ratio minus 1.

An isolated line and a dense pattern carry uniform current densities iL and iD on their copper; mv = iL/iD, and fs is the line's fraction of the copper area. The ohmic coefficients rd and rl give the zone-averaged electrolyte potential difference during plating, line minus pattern, as rd·iD−rl·iL. If overpotential equals rk times local current density, mv = (rk+rd)/(rk+rl).
-/

open Real

namespace ReverseChargeThatCancelsOverplatingIn

/-- For rho ≠ 1, the thickness ratio equals pF, its value without a reverse pulse, minus (pR − pF)·rho/(1 − rho). -/
theorem thickness_ratio_eq_forward_ratio_sub_reverse_term (pF pR rho : ℝ) (hpF : 0 < pF) (hpR : 0 < pR) (hrho : 0 < rho) (hne : 1 - rho ≠ 0) :
    (pF - pR * rho) / (1 - rho) = pF - (pR - pF) * rho / (1 - rho) := by
  field_simp
  ring

/-- At the cancelling charge ratio rho = (pF − 1)/(pR − 1), the net thickness at the point equals the mean, provided pR ≠ 1 and this charge ratio is not 1. -/
theorem thickness_ratio_eq_one_at_cancelling_charge_ratio (pF pR : ℝ) (hpF : 0 < pF) (hpR : 0 < pR) (hne : 1 - (pF - 1) / (pR - 1) ≠ 0)
    (hne1 : pR - 1 ≠ 0) :
    (pF - pR * ((pF - 1) / (pR - 1))) / (1 - (pF - 1) / (pR - 1)) = 1 := by
  grind

/-- At the cancelling charge ratio, with pR ≠ 1, the retained fraction 1 − rho of the forward charge equals (pR − pF)/(pR − 1). -/
theorem retained_charge_fraction_at_cancelling_ratio (pF pR : ℝ) (hpF : 0 < pF) (hpR : 0 < pR) (hne : pR - 1 ≠ 0) :
    1 - (pF - 1) / (pR - 1) = (pR - pF) / (pR - 1) := by
  field_simp
  ring

/-- At the cancelling charge ratio, with pR ≠ 1 and pR ≠ pF, the charge passed in both directions divided by the charge retained, (1 + rho)/(1 − rho), equals (pR + pF − 2)/(pR − pF). -/
theorem charge_passed_per_charge_retained_at_cancelling_ratio (pF pR : ℝ) (hpF : 0 < pF) (hpR : 0 < pR) (hne : 1 - (pF - 1) / (pR - 1) ≠ 0)
    (hne1 : pR - 1 ≠ 0) (hne2 : pR - pF ≠ 0) :
    (1 + (pF - 1) / (pR - 1)) / (1 - (pF - 1) / (pR - 1)) = (pR + pF - 2) / (pR - pF) := by
  grind

/-- At fixed pF and pR, and for rho ≠ 1, the derivative of the thickness ratio with respect to rho is −(pR − pF)/(1 − rho)². -/
theorem deriv_thickness_ratio_wrt_charge_ratio (pF pR rho : ℝ) (hpF : 0 < pF) (hpR : 0 < pR) (hrho : 0 < rho) (hne : 1 - rho ≠ 0)
    (hne1 : (1 - rho) ^ 2 ≠ 0) :
    deriv (fun rho ↦ (pF - pR * rho) / (1 - rho)) rho = (-(pR - pF)) / (1 - rho) ^ 2 := by
  have hder : HasDerivAt (fun rho ↦ (pF - pR * rho) / (1 - rho)) _ rho :=
    (((hasDerivAt_id' _).const_mul pR).const_sub pF).fun_div ((hasDerivAt_id' _).const_sub 1) hne
  rw [hder.deriv]
  ring

/-- For es > 0, the charge ratio rho = (pF − 1 − es)/(pR − 1 − es) gives a relative thickness excess of exactly es, provided this charge ratio is defined and is not 1. -/
theorem charge_ratio_giving_prescribed_excess (pF pR es : ℝ) (hpF : 0 < pF) (hpR : 0 < pR) (hes : 0 < es)
    (hne : 1 - (pF - 1 - es) / (pR - 1 - es) ≠ 0) (hne1 : pR - 1 - es ≠ 0) :
    (pF - pR * ((pF - 1 - es) / (pR - 1 - es))) / (1 - (pF - 1 - es) / (pR - 1 - es)) - 1 = es := by
  grind

/-- For two zones with fs ≠ 1, where the line has forward ratio pF, the pattern's forward ratio (1 − fs·pF)/(1 − fs) departs from 1 by −fs/(1 − fs) times the line's departure pF − 1. -/
theorem two_zone_departures_from_mean_proportional (pF fs : ℝ) (hpF : 0 < pF) (hfs : 0 < fs) (hne : 1 - fs ≠ 0) :
    (1 - fs * pF) / (1 - fs) - 1 = (-fs) / (1 - fs) * (pF - 1) := by
  field_simp
  ring

/-- At fixed fs, the line's local-to-mean current density ratio mv/(1 − fs + fs·mv) has derivative (1 − fs)/(1 − fs + fs·mv)² with respect to mv, where the denominator is nonzero. -/
theorem deriv_line_local_to_mean_ratio_wrt_zone_current_ratio (mv fs : ℝ) (hmv : 0 < mv) (hfs : 0 < fs) (hne : 1 - fs + fs * mv ≠ 0)
    (hne1 : (1 - fs + fs * mv) ^ 2 ≠ 0) :
    deriv (fun mv ↦ mv / (1 - fs + fs * mv)) mv = (1 - fs) / (1 - fs + fs * mv) ^ 2 := by
  have hder : HasDerivAt (fun mv ↦ mv / (1 - fs + fs * mv)) _ mv :=
    (hasDerivAt_id' _).fun_div (((hasDerivAt_id' _).const_mul fs).const_add (1 - fs)) hne
  rw [hder.deriv]
  ring

/-- For a linear electrode law with positive rk, rd and rl, the line-to-pattern current density ratio (rk + rd)/(rk + rl) has derivative −(rd − rl)/(rk + rl)² with respect to the kinetic coefficient rk. -/
theorem deriv_zone_current_ratio_wrt_kinetic_coefficient (rd rl rk : ℝ) (hrd : 0 < rd) (hrl : 0 < rl) (hrk : 0 < rk) :
    deriv (fun rk ↦ (rk + rd) / (rk + rl)) rk = (-(rd - rl)) / (rk + rl) ^ 2 := by
  have hder : HasDerivAt (fun rk ↦ (rk + rd) / (rk + rl)) _ rk :=
    ((hasDerivAt_id' _).add_const rd).fun_div ((hasDerivAt_id' _).add_const rl) (by positivity)
  rw [hder.deriv]
  ring

end ReverseChargeThatCancelsOverplatingIn
